import Mathlib

/-!
# Prelayer dose for an abrupt doping profile under saturating surface segregation

A crystal grows layer by layer. Solute is conserved, buried layers are frozen, and the top two layers, ideal mixtures with equal site numbers, reach exchange equilibrium. A buried solute fraction xs then corresponds to the surface fraction gx = kv·xs/(1+(kv−1)·xs), the isotherm, where kv = exp(Eₛ/(k_B·T)) for segregation energy Eₛ and temperature T. The dilute segregation ratio is rv = kv/(1+kv).

For nominal fraction xs, gx is the sharp dose (the prelayer giving an abrupt profile), kv·xs the linear dose, and ex = (kv−1)·xs the saturation parameter. sv is any surface fraction; dprev and dv are the surface excesses over gx before and after one growth cycle. mloc = mv−cv·dv is dv divided by the buried layer's excess over xs, with mv = kv/(1+ex)² and cv = (kv−1)/(1+ex); m0x is its value at the linear dose. Denominators are assumed nonzero.
-/

open Real

namespace PrelayerDoseForAnAbruptDoping

/-- The surface fraction given by the isotherm satisfies the Langmuir–McLean relation gx/(1−gx) = kv·xs/(1−xs). -/
theorem isotherm_satisfies_langmuir_mclean (xs kv gx : ℝ) (hxs : 0 < xs) (hkv : 0 < kv) (hne : 1 + (kv - 1) * xs ≠ 0)
    (hne1 : 1 - gx ≠ 0) (hne2 : 1 - xs ≠ 0) (egx : gx = kv * xs / (1 + (kv - 1) * xs)) :
    gx / (1 - gx) = kv * xs / (1 - xs) := by
  subst egx
  grind

/-- The buried fraction is recovered from the surface fraction on the isotherm as xs = gx/(kv−(kv−1)·gx). -/
theorem buried_fraction_from_surface_fraction (xs kv gx : ℝ) (hxs : 0 < xs) (hkv : 0 < kv) (hne : 1 + (kv - 1) * xs ≠ 0)
    (hne1 : kv - (kv - 1) * gx ≠ 0) (egx : gx = kv * xs / (1 + (kv - 1) * xs)) :
    gx / (kv - (kv - 1) * gx) = xs := by
  subst egx
  grind

/-- On the isotherm, the upper layer's share of the solute in the two layers, gx/(gx+xs), equals kv/(kv+1+(kv−1)·xs). -/
theorem effective_segregation_ratio (xs kv gx : ℝ) (hxs : 0 < xs) (hkv : 0 < kv) (hne : 1 + (kv - 1) * xs ≠ 0)
    (hne1 : gx + xs ≠ 0) (hne2 : kv + 1 + (kv - 1) * xs ≠ 0)
    (egx : gx = kv * xs / (1 + (kv - 1) * xs)) :
    gx / (gx + xs) = kv / (kv + 1 + (kv - 1) * xs) := by
  subst egx
  grind

/-- With kv written as rv/(1−rv), the sharp dose equals xs·rv/(1−rv+(2·rv−1)·xs). -/
theorem sharp_dose_in_terms_of_dilute_ratio (rv xs : ℝ) (hrv : 0 < rv) (hxs : 0 < xs) (hne : 1 + (rv / (1 - rv) - 1) * xs ≠ 0)
    (hne1 : 1 - rv ≠ 0) (hne2 : 1 - rv + (2 * rv - 1) * xs ≠ 0) :
    rv / (1 - rv) * xs / (1 + (rv / (1 - rv) - 1) * xs) = xs * rv / (1 - rv + (2 * rv - 1) * xs) := by
  field_simp
  ring

/-- The dose with its first saturation correction, kv·xs·(1−ex), is 1−ex² times the sharp dose. -/
theorem first_order_dose_over_sharp_dose (xs kv ex gx : ℝ) (hxs : 0 < xs) (hkv : 0 < kv) (hne : 1 + (kv - 1) * xs ≠ 0)
    (hne1 : gx ≠ 0) (eex : ex = (kv - 1) * xs) (egx : gx = kv * xs / (1 + (kv - 1) * xs)) :
    kv * xs * (1 - ex) / gx = 1 - ex ^ 2 := by
  subst egx eex
  field_simp
  ring

/-- The deviation sv−gx of a surface fraction from the sharp dose equals the deviation from xs of the corresponding buried fraction, sv/(kv−(kv−1)·sv), multiplied by kv/(1+ex)² − (kv−1)·(sv−gx)/(1+ex). -/
theorem surface_deviation_in_terms_of_buried_deviation (xs sv kv ex gx : ℝ) (hxs : 0 < xs) (hsv : 0 < sv) (hkv : 0 < kv)
    (hne : 1 + (kv - 1) * xs ≠ 0) (hne1 : kv - (kv - 1) * sv ≠ 0) (hne2 : (1 + ex) ^ 2 ≠ 0)
    (hne3 : 1 + ex ≠ 0) (eex : ex = (kv - 1) * xs) (egx : gx = kv * xs / (1 + (kv - 1) * xs)) :
    sv - gx = (sv / (kv - (kv - 1) * sv) - xs) * (kv / (1 + ex) ^ 2 - (kv - 1) / (1 + ex) * (sv - gx)) := by
  subst egx eex
  grind

/-- The derivative of the surface fraction with respect to the buried fraction along the isotherm, taken at xs, is kv/(1+ex)². -/
theorem isotherm_slope (xs kv ex : ℝ) (hxs : 0 < xs) (hkv : 0 < kv) (hne : 1 + (kv - 1) * xs ≠ 0)
    (hne1 : (1 + ex) ^ 2 ≠ 0) (eex : ex = (kv - 1) * xs) :
    deriv (fun xs ↦ kv * xs / (1 + (kv - 1) * xs)) xs = kv / (1 + ex) ^ 2 := by
  subst eex
  have hder : HasDerivAt (fun xs ↦ kv * xs / (1 + (kv - 1) * xs)) _ xs :=
    ((hasDerivAt_id' _).const_mul kv).fun_div (((hasDerivAt_id' _).const_mul (kv - 1)).const_add 1) hne
  rw [hder.deriv]
  ring

/-- The linear dose minus the sharp dose equals ex times the sharp dose. -/
theorem linear_dose_minus_sharp_dose (xs kv ex gx : ℝ) (hxs : 0 < xs) (hkv : 0 < kv) (hne : 1 + (kv - 1) * xs ≠ 0)
    (eex : ex = (kv - 1) * xs) (egx : gx = kv * xs / (1 + (kv - 1) * xs)) :
    kv * xs - gx = ex * gx := by
  subst egx eex
  grind

/-- At the surface excess ex·gx of the linear dose, the ratio of surface to buried deviation, kv/(1+ex)² − (kv−1)·ex·gx/(1+ex), equals m0x = kv·(1−ex)/(1+ex). -/
theorem deviation_ratio_at_linear_dose (xs kv ex gx m0x : ℝ) (hxs : 0 < xs) (hkv : 0 < kv) (hne : 1 + (kv - 1) * xs ≠ 0)
    (hne1 : 1 + ex ≠ 0) (hne2 : (1 + ex) ^ 2 ≠ 0) (eex : ex = (kv - 1) * xs)
    (egx : gx = kv * xs / (1 + (kv - 1) * xs)) (em0x : m0x = kv * (1 - ex) / (1 + ex)) :
    kv / (1 + ex) ^ 2 - (kv - 1) / (1 + ex) * ex * gx = m0x := by
  subst em0x egx eex
  field_simp
  ring

/-- If one cycle takes the surface excess from dprev = dv·(1+1/mloc) to dv > 0, with mloc = mv−cv·dv, then mv·ln(dprev/dv) − cv·(dprev−dv), the change in the layer-counting function cv·d − mv·ln d of the excess d, equals 1 − mv·(1/mloc − ln(1+1/mloc)). -/
theorem layer_counting_function_step_per_cycle (dv cv mv mloc dprev : ℝ) (hdv : 0 < dv) (hcv : 0 < cv) (hmv : 0 < mv) (hne : mloc ≠ 0)
    (emloc : mloc = mv - cv * dv) (edprev : dprev = dv * (1 + 1 / mloc)) :
    mv * log (dprev / dv) - cv * (dprev - dv) = 1 - mv * (1 / mloc - log (1 + 1 / mloc)) := by
  subst edprev emloc
  grind

/-- At the nominal fraction 1/kv, where the linear dose is one full monolayer, the sharp dose is kv/(2·kv−1). -/
theorem sharp_dose_when_linear_dose_is_one_monolayer (kv : ℝ) (hkv : 0 < kv) (hne : 1 + (kv - 1) * (1 / kv) ≠ 0) (hne1 : 2 * kv - 1 ≠ 0) :
    kv * (1 / kv) / (1 + (kv - 1) * (1 / kv)) = kv / (2 * kv - 1) := by
  field_simp
  ring

end PrelayerDoseForAnAbruptDoping
